import Mathlib

/-!
# Node-voltage noise of an SRAM cell: propagator, variances and hold-state currents

An SRAM cell, two cross-coupled inverters, is linearized about a stationary state. Each node has capacitance C, output conductance g and independent white current noise of density 4γk_BTg. The inverter gain magnitudes are a1, a2 (aa if equal); stability needs a1·a2 < 1; rr = √(a1·a2). At time u, in units of C/g, the propagator G has entries G11, G12, G21, G22 = G11; the relaxation matrix is M = [[1,a1],[a2,1]]. With sv = γk_BT/C, the node-voltage variances are taken as S11 = sv·[1+a1(a1+a2)/(2(1−a1·a2))] and S22 (gains exchanged), the covariance as −sv(a1+a2)/(2(1−a1·a2)).

In the hold-state transistor model, Vd is the supply voltage, Vt the threshold, Us = k_BT/q, bs the conducting transistor's current factor, J0 the subthreshold current scale, ms the slope factor and Ils the leakage current. Node 1 sits at voltage dl, node 2 at Vd − dl.
-/

open Real

namespace NodeVoltageNoiseOfAnSram

/-- For positive gains and u > 0, the propagator entry G11 = exp(−u)·cosh(rr·u) has the u-derivative −(G11 + a1·G21). This is the (1,1) entry of dG/du = −MG. -/
theorem propagator_entry_11_derivative (a1 a2 u rr G11 G21 : ℝ) (ha1 : 0 < a1) (ha2 : 0 < a2) (hu : 0 < u)
    (err : rr = √(a1 * a2)) (eG11 : G11 = exp (-u) * cosh (rr * u))
    (eG21 : G21 = (-a2) * exp (-u) * sinh (rr * u) / rr) :
    deriv (fun u ↦ exp (-u) * cosh (√(a1 * a2) * u)) u = -(G11 + a1 * G21) := by
  subst eG21 eG11 err
  have hder : HasDerivAt (fun u ↦ exp (-u) * cosh (√(a1 * a2) * u)) _ u :=
    (hasDerivAt_id' _).fun_neg.exp.fun_mul ((hasDerivAt_id' _).const_mul (√(a1 * a2))).cosh
  rw [hder.deriv]
  grind

/-- For positive gains and u > 0, the propagator entry G12 = −a1·exp(−u)·sinh(rr·u)/rr has the u-derivative −(G12 + a1·G11). With G22 = G11, this is the (1,2) entry of dG/du = −MG. -/
theorem propagator_entry_12_derivative (a1 a2 u rr G11 G12 : ℝ) (ha1 : 0 < a1) (ha2 : 0 < a2) (hu : 0 < u)
    (err : rr = √(a1 * a2)) (eG11 : G11 = exp (-u) * cosh (rr * u))
    (eG12 : G12 = (-a1) * exp (-u) * sinh (rr * u) / rr) :
    deriv (fun u ↦ (-a1) * exp (-u) * sinh (√(a1 * a2) * u) / √(a1 * a2)) u = -(G12 + a1 * G11) := by
  subst eG12 eG11 err
  have hder : HasDerivAt (fun u ↦ (-a1) * exp (-u) * sinh (√(a1 * a2) * u) / √(a1 * a2)) _ u :=
    (((hasDerivAt_id' _).fun_neg.exp.const_mul (-a1)).fun_mul ((hasDerivAt_id' _).const_mul (√(a1 * a2))).sinh).div_const (√(a1 * a2))
  rw [hder.deriv]
  field_simp
  ring

/-- For positive gains and u > 0, the propagator entry G21 = −a2·exp(−u)·sinh(rr·u)/rr has the u-derivative −(a2·G11 + G21). This is the (2,1) entry of dG/du = −MG. -/
theorem propagator_entry_21_derivative (a1 a2 u rr G11 G21 : ℝ) (ha1 : 0 < a1) (ha2 : 0 < a2) (hu : 0 < u)
    (err : rr = √(a1 * a2)) (eG11 : G11 = exp (-u) * cosh (rr * u))
    (eG21 : G21 = (-a2) * exp (-u) * sinh (rr * u) / rr) :
    deriv (fun u ↦ (-a2) * exp (-u) * sinh (√(a1 * a2) * u) / √(a1 * a2)) u = -(a2 * G11 + G21) := by
  subst eG21 eG11 err
  have hder : HasDerivAt (fun u ↦ (-a2) * exp (-u) * sinh (√(a1 * a2) * u) / √(a1 * a2)) _ u :=
    (((hasDerivAt_id' _).fun_neg.exp.const_mul (-a2)).fun_mul ((hasDerivAt_id' _).const_mul (√(a1 * a2))).sinh).div_const (√(a1 * a2))
  rw [hder.deriv]
  field_simp
  ring

/-- For positive gains and u > 0, the diagonal propagator entry exp(−u)·cosh(rr·u) has the u-derivative −(a2·G12 + G11). With G22 = G11, this is the (2,2) entry of dG/du = −MG. -/
theorem propagator_entry_22_derivative (a1 a2 u rr G11 G12 : ℝ) (ha1 : 0 < a1) (ha2 : 0 < a2) (hu : 0 < u)
    (err : rr = √(a1 * a2)) (eG11 : G11 = exp (-u) * cosh (rr * u))
    (eG12 : G12 = (-a1) * exp (-u) * sinh (rr * u) / rr) :
    deriv (fun u ↦ exp (-u) * cosh (√(a1 * a2) * u)) u = -(a2 * G12 + G11) := by
  subst eG12 eG11 err
  have hder : HasDerivAt (fun u ↦ exp (-u) * cosh (√(a1 * a2) * u)) _ u :=
    (hasDerivAt_id' _).fun_neg.exp.fun_mul ((hasDerivAt_id' _).const_mul (√(a1 * a2))).cosh
  rw [hder.deriv]
  grind

/-- The expressions for the variances of the two nodes differ by S11 − S22 = sv·(a1² − a2²)/(2(1 − a1·a2)). -/
theorem difference_of_node_variances (a1 a2 sv S11 S22 : ℝ) (ha1 : 0 < a1) (ha2 : 0 < a2) (hsv : 0 < sv)
    (hne : 2 * (1 - a1 * a2) ≠ 0)
    (eS11 : S11 = sv * (1 + a1 * (a1 + a2) / (2 * (1 - a1 * a2))))
    (eS22 : S22 = sv * (1 + a2 * (a1 + a2) / (2 * (1 - a1 * a2)))) :
    S11 - S22 = sv * (a1 ^ 2 - a2 ^ 2) / (2 * (1 - a1 * a2)) := by
  subst eS22 eS11
  ring

/-- With the loop opened by setting a2 = 0, the expression for the variance of node 1 reduces to sv·(1 + a1²/2). -/
theorem open_loop_node_variance (a1 sv : ℝ) (ha1 : 0 < a1) (hsv : 0 < sv) (hne : 2 * (1 - a1 * 0) ≠ 0) :
    sv * (1 + a1 * (a1 + 0) / (2 * (1 - a1 * 0))) = sv * (1 + a1 ^ 2 / 2) := by
  ring

/-- For equal gains aa, the expression for the variance of a node reduces to sv/(1 − aa²). -/
theorem equal_gains_node_variance (aa sv : ℝ) (haa : 0 < aa) (hsv : 0 < sv) (hne : 2 * (1 - aa * aa) ≠ 0)
    (hne1 : 1 - aa ^ 2 ≠ 0) :
    sv * (1 + aa * (aa + aa) / (2 * (1 - aa * aa))) = sv / (1 - aa ^ 2) := by
  field_simp
  ring

/-- For equal gains aa, the expression for the covariance of the node voltages divided by that for the variance of a node equals −aa. -/
theorem equal_gains_covariance_to_variance_ratio (aa sv : ℝ) (haa : 0 < aa) (hsv : 0 < sv)
    (hne : sv * (1 + aa * (aa + aa) / (2 * (1 - aa * aa))) ≠ 0)
    (hne1 : 2 * (1 - aa * aa) ≠ 0) :
    (-sv) * (aa + aa) / (2 * (1 - aa * aa)) / (sv * (1 + aa * (aa + aa) / (2 * (1 - aa * aa)))) = -aa := by
  grind

/-- For equal gains aa, the variance of the voltage difference between the nodes, written as the sum of the two node variances minus twice the covariance, equals 2·sv/(1 − aa). -/
theorem equal_gains_difference_voltage_variance (aa sv : ℝ) (haa : 0 < aa) (hsv : 0 < sv) (hne : 2 * (1 - aa * aa) ≠ 0)
    (hne1 : 1 - aa ≠ 0) :
    sv * (1 + aa * (aa + aa) / (2 * (1 - aa * aa))) + sv * (1 + aa * (aa + aa) / (2 * (1 - aa * aa))) - 2 * ((-sv) * (aa + aa) / (2 * (1 - aa * aa))) = 2 * sv / (1 - aa) := by
  grind

/-- When both gains are 1/√2, the expression for the variance of a node equals 2·sv, twice its value without feedback. -/
theorem node_variance_doubles_at_gain_inv_sqrt_two (sv : ℝ) (hsv : 0 < sv) (hne : 2 * (1 - 1 / √2 * (1 / √2)) ≠ 0) :
    sv * (1 + 1 / √2 * (1 / √2 + 1 / √2) / (2 * (1 - 1 / √2 * (1 / √2)))) = 2 * sv := by
  field_simp
  rw [Real.sq_sqrt (by positivity)]
  ring

/-- With node 1 at dl and node 2 at Vd − dl, the net current into node 1, the blocking transistor's current minus the conducting transistor's, equals Ils − bs·dl·(Vd − Vt − 3·dl/2). -/
theorem hold_state_net_current_into_low_node (Vd Vt Us bs J0 ms dl Ils : ℝ) (hVd : 0 < Vd) (hVt : 0 < Vt) (hUs : 0 < Us)
    (hbs : 0 < bs) (hJ0 : 0 < J0) (hms : 0 < ms) (hdl : 0 < dl)
    (eIls : Ils = J0 * exp ((dl - Vt) / (ms * Us)) * (1 - exp ((-(Vd - dl)) / Us))) :
    J0 * exp ((Vd - (Vd - dl) - Vt) / (ms * Us)) * (1 - exp ((-(Vd - dl)) / Us)) - bs * ((Vd - dl - Vt) * dl - dl ^ 2 / 2) = Ils - bs * dl * (Vd - Vt - 3 * dl / 2) := by
  subst eIls
  ring

/-- With node 1 at dl and node 2 at Vd − dl, the net current into node 2, the conducting transistor's current minus the blocking transistor's, equals bs·dl·(Vd − Vt − 3·dl/2) − Ils. -/
theorem hold_state_net_current_into_high_node (Vd Vt Us bs J0 ms dl Ils : ℝ) (hVd : 0 < Vd) (hVt : 0 < Vt) (hUs : 0 < Us)
    (hbs : 0 < bs) (hJ0 : 0 < J0) (hms : 0 < ms) (hdl : 0 < dl)
    (eIls : Ils = J0 * exp ((dl - Vt) / (ms * Us)) * (1 - exp ((-(Vd - dl)) / Us))) :
    bs * ((Vd - dl - Vt) * (Vd - (Vd - dl)) - (Vd - (Vd - dl)) ^ 2 / 2) - J0 * exp ((dl - Vt) / (ms * Us)) * (1 - exp ((-(Vd - dl)) / Us)) = bs * dl * (Vd - Vt - 3 * dl / 2) - Ils := by
  subst eIls
  ring

end NodeVoltageNoiseOfAnSram
